import Mathlib

/-!
# Gear predictor-corrector: correction polynomial and Störmer residual

Gear's method integrates x″ = f(x), with velocity-independent force per mass f, at constant step h, storing q scaled Taylor coefficients. Each step predicts, evaluates the force once and corrects.

Requiring the spurious eigenvalues to vanish at zero force makes w, half the second derivative of the correction polynomial, the sum of the first q − 2 Newton polynomials. In the first theorem q = 6, s is the reduced time (t − tₙ)/h, and these polynomials are 1, s, n2 = s(s+1)/2 and n3 = s(s+1)(s+2)/6.

For q = 4 and highest accuracy, the predicted positions y obey Störmer's formula yₙ₊₁ − 2yₙ + yₙ₋₁ = Fₙ + ∇²Fₙ/12 + ∇³Fₙ/12, where Fₙ = h²f(yₙ) and ∇ is the backward difference. In the second theorem h = 1, s is the time tₙ, and the trajectory s⁶ has acceleration 30s⁴ and sixth derivative 720.
-/

open Real

namespace GearPredictorCorrectorCorrectionPolynomialAnd

/-- For s > 0, the sum of the first four Newton polynomials, which is w(s) for the six-value scheme, equals (1 + s)(1 + s/2)(1 + s/3). -/
theorem six_value_newton_sum_factorises (s n2 n3 : ℝ) (hs : 0 < s) (en2 : n2 = s * (s + 1) / 2) (en3 : n3 = n2 * (s + 2) / 3) :
    1 + s + n2 + n3 = (1 + s) * (1 + s / 2) * (1 + s / 3) := by
  subst en3 en2
  ring

/-- Inserting the trajectory s⁶ and its acceleration 30s⁴ into the four-value Störmer formula with unit step leaves, at every time s > 0, the residual 720 · 19/240, that is, 19/240 times the sixth derivative. -/
theorem four_value_stormer_residual_on_sixth_power (s : ℝ) (hs : 0 < s) :
    (s + 1) ^ 6 - 2 * s ^ 6 + (s - 1) ^ 6 - 30 * (s ^ 4 + (s ^ 4 - 2 * (s - 1) ^ 4 + (s - 2) ^ 4) / 12 + (s ^ 4 - 3 * (s - 1) ^ 4 + 3 * (s - 2) ^ 4 - (s - 3) ^ 4) / 12) = 720 * 19 / 240 := by
  ring

end GearPredictorCorrectorCorrectionPolynomialAnd
